import Mathlib

/-!
# Temperature dependence of the excimer-to-monomer emission ratio

An excited aromatic molecule M* in solution joins an unexcited M to form an excimer D*, which decays or dissociates. Association and dissociation follow Arrhenius laws with activation energies E_DM and E_MD and fixed prefactors A_DM and A_MD; the association enthalpy is ΔH = E_DM − E_MD. Under steady, weak excitation, the excimer-to-monomer ratio of photon emission rates is

I_D/I_M = a·exp(−E1·x) / (kd + Am·exp(−E2·x)).

Here x = 1/T is the inverse temperature, E1 = E_DM/R and E2 = E_MD/R, with R the gas constant. Am is A_MD, and kd is the excimer's total decay constant without dissociation. The factor a = (k_FD/k_FM)·A_DM·[M] contains the radiative rate constants k_FD of the excimer and k_FM of the monomer, and the concentration [M]. Both a and kd are taken as temperature independent. f = Am·exp(−E2·x)/(kd + Am·exp(−E2·x)) is the fraction of excimers that dissociate.
-/

open Real

namespace TemperatureDependenceOfTheExcimerTo

/-- The derivative of ln(I_D/I_M) with respect to the inverse temperature x is −E1 + E2·f, that is, (−E_DM + f·E_MD)/R, where f is the fraction of excimers that dissociate. -/
theorem log_emission_ratio_slope_vs_inverse_temperature (x kd a Am E1 E2 f : ℝ) (hx : 0 < x) (hkd : 0 < kd) (ha : 0 < a) (hAm : 0 < Am)
    (hE1 : 0 < E1) (hE2 : 0 < E2)
    (ef : f = Am * exp ((-E2) * x) / (kd + Am * exp ((-E2) * x))) :
    deriv (fun x ↦ log (a * exp ((-E1) * x) / (kd + Am * exp ((-E2) * x)))) x = (-E1) + E2 * f := by
  subst ef
  have hder : HasDerivAt (fun x ↦ log (a * exp ((-E1) * x) / (kd + Am * exp ((-E2) * x)))) _ x :=
    ((((hasDerivAt_id' _).const_mul (-E1)).exp.const_mul a).fun_div ((((hasDerivAt_id' _).const_mul (-E2)).exp.const_mul Am).const_add kd) (by positivity)).log (by positivity)
  rw [hder.deriv]
  field_simp
  ring

/-- With the dissociation prefactor set to zero, the derivative of ln(I_D/I_M) with respect to the inverse temperature x is −E1, that is, −E_DM/R. -/
theorem log_emission_ratio_slope_without_dissociation (x kd a E1 E2 : ℝ) (hx : 0 < x) (hkd : 0 < kd) (ha : 0 < a) (hE1 : 0 < E1) (hE2 : 0 < E2)
    (hne : kd + 0 * exp ((-E2) * x) ≠ 0) :
    deriv (fun x ↦ log (a * exp ((-E1) * x) / (kd + 0 * exp ((-E2) * x)))) x = -E1 := by
  have hder : HasDerivAt (fun x ↦ log (a * exp ((-E1) * x) / (kd + 0 * exp ((-E2) * x)))) _ x :=
    ((((hasDerivAt_id' _).const_mul (-E1)).exp.const_mul a).fun_div ((((hasDerivAt_id' _).const_mul (-E2)).exp.const_mul 0).const_add kd) hne).log (by positivity)
  rw [hder.deriv]
  field_simp
  ring

/-- With the excimer decay constant set to zero in the denominator of the ratio, the derivative of ln(I_D/I_M) with respect to the inverse temperature x is E2 − E1, that is, −ΔH/R. -/
theorem log_emission_ratio_slope_without_excimer_decay (x a Am E1 E2 : ℝ) (hx : 0 < x) (ha : 0 < a) (hAm : 0 < Am) (hE1 : 0 < E1) (hE2 : 0 < E2)
    (hne : 0 + Am * exp ((-E2) * x) ≠ 0) :
    deriv (fun x ↦ log (a * exp ((-E1) * x) / (0 + Am * exp ((-E2) * x)))) x = E2 - E1 := by
  have hder : HasDerivAt (fun x ↦ log (a * exp ((-E1) * x) / (0 + Am * exp ((-E2) * x)))) _ x :=
    ((((hasDerivAt_id' _).const_mul (-E1)).exp.const_mul a).fun_div ((((hasDerivAt_id' _).const_mul (-E2)).exp.const_mul Am).const_add 0) hne).log (by positivity)
  rw [hder.deriv]
  field_simp
  ring

end TemperatureDependenceOfTheExcimerTo
